import Mathlib

/-!
# Delayed proportional control of nitrogen flow in reactive sputtering of titanium

Titanium is sputtered in nitrogen; each sputtered titanium atom binds one nitrogen atom, and the N₂ density adjusts instantaneously. Symbols: mf, metallic fraction of the Nn target sites; Ph, ion arrival rate; Ya, Yb, metal and nitride sputtering yields; Sv, bare target's N₂ uptake speed; sg, pump speed divided by Sv; Qv, N₂ inflow, with steady value Q₀(mf); sc = mf²(Ya/Yb−1).

Proportional flow control with delay θ, linearized about the set point mf, gives the error equation dx/dt = av·x(t)−av·kv·x(t−θ). Here av = bv·Q₀′ is the growth rate without feedback, bv = 2mf/(Nn(sg+mf)), Q₀′ = dQ₀/dmf, and kv is the controller gain divided by Q₀′. With ev = av·θ, modes exp(zt/θ) obey the characteristic equation z−ev+kv·ev·exp(−z) = 0. Further, sv = z+1−ev; dv is a constant excess inflow; α₀ = Ph(Ya−Yb)/Nn; zz stands for z, sg or sc−sg, as specified below.
-/

open Real

namespace DelayedProportionalControlOfNitrogenFlow

/-- With the N₂ density from the gas balance inserted into the site balance, the rate of change of the metallic fraction equals bv·(Q₀(mf) − Qv). The steady flow is Q₀(mf) = (Ph/2)·[Ya·mf + Yb(1 − mf) + sg·Yb(1 − mf)/mf]. -/
theorem site_balance_with_gas_density_eliminated (mf sg Ph Nn Ya Yb Sv Qv : ℝ) (hmf : 0 < mf) (hsg : 0 < sg) (hPh : 0 < Ph) (hNn : 0 < Nn)
    (hYa : 0 < Ya) (hYb : 0 < Yb) (hSv : 0 < Sv) (hQv : 0 < Qv) :
    (Ph * Yb * (1 - mf) - 2 * Sv * mf * (Qv - Ph * Ya * mf / 2) / (Sv * (sg + mf))) / Nn = 2 * mf / (Nn * (sg + mf)) * (Ph / 2 * (Ya * mf + Yb * (1 - mf) + sg * Yb * (1 - mf) / mf) - Qv) := by
  field_simp
  ring

/-- The derivative of the steady nitrogen flow Q₀ with respect to the metallic fraction mf is (Ph/2)·(Ya − Yb − sg·Yb/mf²). -/
theorem slope_of_steady_flow (mf sg Ph Ya Yb : ℝ) (hmf : 0 < mf) (hsg : 0 < sg) (hPh : 0 < Ph) (hYa : 0 < Ya)
    (hYb : 0 < Yb) :
    deriv (fun mf ↦ Ph / 2 * (Ya * mf + Yb * (1 - mf) + sg * Yb * (1 - mf) / mf)) mf = Ph / 2 * (Ya - Yb - sg * Yb / mf ^ 2) := by
  have hder : HasDerivAt (fun mf ↦ Ph / 2 * (Ya * mf + Yb * (1 - mf) + sg * Yb * (1 - mf) / mf)) _ mf :=
    ((((hasDerivAt_id' _).const_mul Ya).fun_add (((hasDerivAt_id' _).const_sub 1).const_mul Yb)).fun_add ((((hasDerivAt_id' _).const_sub 1).const_mul (sg * Yb)).fun_div (hasDerivAt_id' _) (by positivity))).const_mul (Ph / 2)
  rw [hder.deriv]
  ring

/-- For real positive sv, substituting z = sv − (1 − ev) turns the left side of the characteristic equation into sv − 1 + (kv/k∗)·exp(−sv), where k∗ = exp(−(1 − ev))/ev. This is the same expression in sv with dimensionless delay 1 and gain kv/k∗. -/
theorem shift_reduces_characteristic_function_to_unit_delay (sv kv ev : ℝ) (hsv : 0 < sv) (hkv : 0 < kv) (hev : 0 < ev) :
    sv - (1 - ev) - ev + kv * ev * exp (-(sv - (1 - ev))) = sv - 1 + kv / (exp (-(1 - ev)) / ev) * exp (-sv) := by
  simp only [Real.exp_add, Real.exp_sub, Real.exp_neg]
  field_simp
  ring

/-- Let k = (1 − zz/ev)·exp(zz) be the gain at which the real number zz is a characteristic root. The reciprocal of dk/dzz equals (zz − ev)/(k·(zz + 1 − ev)), provided the denominators are nonzero. -/
theorem reciprocal_slope_of_gain_along_real_root (ev zz : ℝ) (hev : 0 < ev) (hne : deriv (fun zz ↦ (1 - zz / ev) * exp zz) zz ≠ 0)
    (hne1 : (1 - zz / ev) * exp zz * (zz + 1 - ev) ≠ 0) :
    1 / deriv (fun zz ↦ (1 - zz / ev) * exp zz) zz = (zz - ev) / ((1 - zz / ev) * exp zz * (zz + 1 - ev)) := by
  have hder : HasDerivAt (fun zz ↦ (1 - zz / ev) * exp zz) _ zz :=
    (((hasDerivAt_id' _).div_const ev).const_sub 1).fun_mul (hasDerivAt_id' _).exp
  rw [hder.deriv]
  grind

/-- For kv ≠ 1, the constant error x = −dv/(Q₀′·(kv − 1)), with Q₀′ = av/bv, satisfies av·(1 − kv)·x = bv·dv. It thus balances the term −bv·dv that the excess inflow adds to the error equation. -/
theorem static_error_balances_excess_flow (av kv bv dv : ℝ) (hav : 0 < av) (hkv : 0 < kv) (hbv : 0 < bv) (hdv : 0 < dv)
    (hne : av / bv * (kv - 1) ≠ 0) :
    av * (1 - kv) * ((-dv) / (av / bv * (kv - 1))) = bv * dv := by
  grind

/-- As a function of the relative pump speed zz = sg, the normalized growth rate av/α₀ = (1 − zz/sc)/(1 + zz/mf) has derivative −(1/sc + 1/mf) at zz = 0. -/
theorem growth_rate_slope_at_zero_pumping (mf sc : ℝ) (hmf : 0 < mf) (hsc : 0 < sc) (hne : 1 + 0 / mf ≠ 0) :
    deriv (fun zz ↦ (1 - zz / sc) / (1 + zz / mf)) 0 = -(1 / sc + 1 / mf) := by
  have hder : HasDerivAt (fun zz ↦ (1 - zz / sc) / (1 + zz / mf)) _ 0 :=
    (((hasDerivAt_id' _).div_const sc).const_sub 1).fun_div (((hasDerivAt_id' _).div_const mf).const_add 1) (by positivity)
  rw [hder.deriv]
  ring

/-- As a function of the distance zz = sc − sg below the critical relative pump speed sc, the normalized growth rate av/α₀ has derivative mf/(sc·(mf + sc)) at zz = 0. -/
theorem growth_rate_slope_at_critical_pumping (mf sc : ℝ) (hmf : 0 < mf) (hsc : 0 < sc) (hne : 1 + (sc - 0) / mf ≠ 0) :
    deriv (fun zz ↦ (1 - (sc - zz) / sc) / (1 + (sc - zz) / mf)) 0 = mf / (sc * (mf + sc)) := by
  have hder : HasDerivAt (fun zz ↦ (1 - (sc - zz) / sc) / (1 + (sc - zz) / mf)) _ 0 :=
    ((((hasDerivAt_id' _).const_sub sc).div_const sc).const_sub 1).fun_div ((((hasDerivAt_id' _).const_sub sc).div_const mf).const_add 1) (by positivity)
  rw [hder.deriv]
  grind

end DelayedProportionalControlOfNitrogenFlow
